import Mathlib

/-!
# Tolerance limit on log leakage from three transistors: two algebraic steps

The off-state leakage currents of three FinFETs are measured. Their base-10 logarithms x₁, x₂, x₃ (currents in pA) are taken as independent draws from one normal population with mean μ and standard deviation σ. An upper limit x̄ + k·s, with k > 0, is formed from the sample mean x̄ and the sample standard deviation s (divisor 2), and is meant to lie above at least a fraction p of the population.

The standardised readings are y1, y2, y3, with yi = (xᵢ − μ)/σ. Further, t = √3·k and d = √3·z, where z is the standard normal quantile of p. The variable w = d − u is the distance from d down to a value u of the standardised sample mean √3·(x̄ − μ)/σ, and g = t/√(t² + 2).
-/

open Real

namespace ToleranceLimitOnLogLeakageFrom

/-- The squares of the two contrasts (y1 − y2)/√2 and (y1 + y2 − 2·y3)/√6 add up to the sum of the squared deviations of the three standardised readings from their mean. -/
theorem sq_contrasts_eq_sum_sq_deviations (y1 y2 y3 : ℝ) :
    ((y1 - y2) / √2) ^ 2 + ((y1 + y2 - 2 * y3) / √6) ^ 2 = (y1 - (y1 + y2 + y3) / 3) ^ 2 + (y2 - (y1 + y2 + y3) / 3) ^ 2 + (y3 - (y1 + y2 + y3) / 3) ^ 2 := by
  grind

/-- For positive w, t and d, the sum (d − w)²/2 + w²/t² equals a square in w centred at g²·d and divided by 2·g², plus the term d²/(t² + 2), which does not contain w. -/
theorem confidence_exponent_complete_square (w t d g : ℝ) (hw : 0 < w) (ht : 0 < t) (hd : 0 < d) (eg : g = t / √(t ^ 2 + 2)) :
    (d - w) ^ 2 / 2 + w ^ 2 / t ^ 2 = (w - g ^ 2 * d) ^ 2 / (2 * g ^ 2) + d ^ 2 / (t ^ 2 + 2) := by
  subst eg
  field_simp
  rw [Real.sq_sqrt (by positivity)]
  ring

end ToleranceLimitOnLogLeakageFrom
